import Mathlib

/-!
# Etch time and street loading in plasma dicing

A silicon wafer of thickness hx is plasma-etched into masked square dies of side Lx, separated by streets of width sx, over a patterned area Ax. The etch is vertical, without aspect-ratio lag. The gas is well mixed and steady, with etchant number density dens. Per unit time, Gx particles are supplied and Sx·dens are lost to pumping and walls. Only street floors etch, consuming kx·dens particles per unit area and time, each removing a silicon volume Om.

The theorems take as given:
exposed area fraction fs = 1−Lx²/(Lx+sx)²,
density dens = Gx/(Sx+kx·fs·Ax),
unloaded etch rate R0s = Om·kx·Gx/Sx,
loading coefficient Lams = kx·Ax/Sx,
etch time ts = (hx/R0s)·(1+Lams·fs),
loading share ws = Lams·fs/(1+Lams·fs),
and etas = 2/((1+sx/Lx)·(2+sx/Lx)), the logarithmic slope of fs with respect to sx/Lx.

Derivatives vary one of hx, Gx, kx, Ax, sx, holding the other inputs fixed.
-/

open Real

namespace EtchTimeAndStreetLoadingIn

/-- The exposed fraction equals the street area of one cell, two strips of area sx·(Lx+sx) less their overlap sx², divided by the cell area (Lx+sx)². -/
theorem exposed_fraction_eq_street_area_over_cell_area (Lx sx fs : ℝ) (hLx : 0 < Lx) (hsx : 0 < sx) (efs : fs = 1 - Lx ^ 2 / (Lx + sx) ^ 2) :
    (2 * sx * (Lx + sx) - sx ^ 2) / (Lx + sx) ^ 2 = fs := by
  subst efs
  field_simp
  ring

/-- The exposed fraction equals 1 − 1/(1+sx/Lx)², so street width and die side enter it only through their ratio. -/
theorem exposed_fraction_in_terms_of_width_to_side_ratio (Lx sx fs : ℝ) (hLx : 0 < Lx) (hsx : 0 < sx) (efs : fs = 1 - Lx ^ 2 / (Lx + sx) ^ 2) :
    1 - 1 / (1 + sx / Lx) ^ 2 = fs := by
  subst efs
  field_simp

/-- At the density Gx/(Sx+kx·fs·Ax), the loss to pumping and walls plus the consumption on the street floors equals the supply Gx. -/
theorem density_satisfies_etchant_balance (Lx sx Gx Sx kx Ax fs dens : ℝ) (hLx : 0 < Lx) (hsx : 0 < sx) (hGx : 0 < Gx)
    (hSx : 0 < Sx) (hkx : 0 < kx) (hAx : 0 < Ax) (hne : Sx + kx * fs * Ax ≠ 0)
    (efs : fs = 1 - Lx ^ 2 / (Lx + sx) ^ 2) (edens : dens = Gx / (Sx + kx * fs * Ax)) :
    Sx * dens + kx * fs * Ax * dens = Gx := by
  subst edens efs
  grind

/-- The etch rate Om·kx·dens equals the unloaded rate R0s divided by the loading factor 1+Lams·fs. -/
theorem etch_rate_eq_unloaded_rate_over_loading_factor (Lx sx Gx Sx kx Ax Om Lams R0s fs dens : ℝ) (hLx : 0 < Lx) (hsx : 0 < sx) (hGx : 0 < Gx)
    (hSx : 0 < Sx) (hkx : 0 < kx) (hAx : 0 < Ax) (hOm : 0 < Om) (hne : Sx + kx * fs * Ax ≠ 0)
    (hne1 : 1 + Lams * fs ≠ 0) (eLams : Lams = kx * Ax / Sx) (eR0s : R0s = Om * kx * Gx / Sx)
    (efs : fs = 1 - Lx ^ 2 / (Lx + sx) ^ 2) (edens : dens = Gx / (Sx + kx * fs * Ax)) :
    Om * kx * dens = R0s / (1 + Lams * fs) := by
  subst edens efs eR0s eLams
  field_simp

/-- The etch time is the sum of an unloaded term hx·Sx/(Om·kx·Gx) and a loading term, the street volume hx·fs·Ax divided by Om·Gx. -/
theorem etch_time_eq_unloaded_term_add_loading_term (Lx sx hx Gx Sx kx Ax Om fs Lams R0s ts : ℝ) (hLx : 0 < Lx) (hsx : 0 < sx) (hhx : 0 < hx)
    (hGx : 0 < Gx) (hSx : 0 < Sx) (hkx : 0 < kx) (hAx : 0 < Ax) (hOm : 0 < Om)
    (efs : fs = 1 - Lx ^ 2 / (Lx + sx) ^ 2) (eLams : Lams = kx * Ax / Sx)
    (eR0s : R0s = Om * kx * Gx / Sx) (ets : ts = hx / R0s * (1 + Lams * fs)) :
    ts = hx * Sx / (Om * kx * Gx) + hx * fs * Ax / (Om * Gx) := by
  subst ets eR0s eLams efs
  field_simp

/-- The loading term hx·fs·Ax/(Om·Gx) makes up the fraction ws of the etch time. -/
theorem loading_term_over_etch_time_eq_loading_share (Lx sx hx Gx Sx kx Ax Om fs Lams R0s ts ws : ℝ) (hLx : 0 < Lx) (hsx : 0 < sx)
    (hhx : 0 < hx) (hGx : 0 < Gx) (hSx : 0 < Sx) (hkx : 0 < kx) (hAx : 0 < Ax) (hOm : 0 < Om)
    (hne : 1 + Lams * fs ≠ 0) (hne1 : ts ≠ 0) (efs : fs = 1 - Lx ^ 2 / (Lx + sx) ^ 2)
    (eLams : Lams = kx * Ax / Sx) (eR0s : R0s = Om * kx * Gx / Sx)
    (ets : ts = hx / R0s * (1 + Lams * fs)) (ews : ws = Lams * fs / (1 + Lams * fs)) :
    hx * fs * Ax / (Om * Gx) / ts = ws := by
  subst ews ets eR0s eLams efs
  field_simp

/-- The fraction of the supplied etchant that the street floors consume equals the loading share ws. -/
theorem consumed_fraction_of_supply_eq_loading_share (Lx sx Gx Sx kx Ax fs dens Lams ws : ℝ) (hLx : 0 < Lx) (hsx : 0 < sx) (hGx : 0 < Gx)
    (hSx : 0 < Sx) (hkx : 0 < kx) (hAx : 0 < Ax) (hne : Sx + kx * fs * Ax ≠ 0)
    (hne1 : 1 + Lams * fs ≠ 0) (efs : fs = 1 - Lx ^ 2 / (Lx + sx) ^ 2)
    (edens : dens = Gx / (Sx + kx * fs * Ax)) (eLams : Lams = kx * Ax / Sx)
    (ews : ws = Lams * fs / (1 + Lams * fs)) :
    kx * fs * Ax * dens / Gx = ws := by
  subst ews eLams edens efs
  field_simp

/-- The logarithmic slope of the etch time with respect to the wafer thickness, (hx/ts)·∂ts/∂hx, equals 1. -/
theorem etch_time_log_slope_in_thickness_eq_one (Lx sx hx Gx Sx kx Ax Om Lams R0s fs ts : ℝ) (hLx : 0 < Lx) (hsx : 0 < sx) (hhx : 0 < hx)
    (hGx : 0 < Gx) (hSx : 0 < Sx) (hkx : 0 < kx) (hAx : 0 < Ax) (hOm : 0 < Om) (hne : ts ≠ 0)
    (eLams : Lams = kx * Ax / Sx) (eR0s : R0s = Om * kx * Gx / Sx)
    (efs : fs = 1 - Lx ^ 2 / (Lx + sx) ^ 2) (ets : ts = hx / R0s * (1 + Lams * fs)) :
    hx * deriv (fun hx ↦ hx / (Om * kx * Gx / Sx) * (1 + kx * Ax / Sx * (1 - Lx ^ 2 / (Lx + sx) ^ 2))) hx / ts = 1 := by
  subst ets efs eR0s eLams
  have hder : HasDerivAt (fun hx ↦ hx / (Om * kx * Gx / Sx) * (1 + kx * Ax / Sx * (1 - Lx ^ 2 / (Lx + sx) ^ 2))) _ hx :=
    ((hasDerivAt_id' _).div_const (Om * kx * Gx / Sx)).mul_const (1 + kx * Ax / Sx * (1 - Lx ^ 2 / (Lx + sx) ^ 2))
  rw [hder.deriv]
  grind

/-- The logarithmic slope of the etch time with respect to the etchant supply, (Gx/ts)·∂ts/∂Gx, equals −1. -/
theorem etch_time_log_slope_in_supply_eq_neg_one (Lx sx hx Gx Sx kx Ax Om Lams R0s fs ts : ℝ) (hLx : 0 < Lx) (hsx : 0 < sx) (hhx : 0 < hx)
    (hGx : 0 < Gx) (hSx : 0 < Sx) (hkx : 0 < kx) (hAx : 0 < Ax) (hOm : 0 < Om) (hne : ts ≠ 0)
    (eLams : Lams = kx * Ax / Sx) (eR0s : R0s = Om * kx * Gx / Sx)
    (efs : fs = 1 - Lx ^ 2 / (Lx + sx) ^ 2) (ets : ts = hx / R0s * (1 + Lams * fs)) :
    Gx * deriv (fun Gx ↦ hx / (Om * kx * Gx / Sx) * (1 + kx * Ax / Sx * (1 - Lx ^ 2 / (Lx + sx) ^ 2))) Gx / ts = -1 := by
  subst ets efs eR0s eLams
  have hder : HasDerivAt (fun Gx ↦ hx / (Om * kx * Gx / Sx) * (1 + kx * Ax / Sx * (1 - Lx ^ 2 / (Lx + sx) ^ 2))) _ Gx :=
    ((hasDerivAt_const _ hx).fun_div (((hasDerivAt_id' _).const_mul (Om * kx)).div_const Sx) (by positivity)).mul_const (1 + kx * Ax / Sx * (1 - Lx ^ 2 / (Lx + sx) ^ 2))
  rw [hder.deriv]
  grind

/-- The logarithmic slope of the etch time with respect to the surface rate constant, (kx/ts)·∂ts/∂kx, equals −(1−ws). -/
theorem etch_time_log_slope_in_rate_constant_eq_neg_unloaded_share (Lx sx hx Gx Sx kx Ax Om Lams R0s fs ts ws : ℝ) (hLx : 0 < Lx) (hsx : 0 < sx)
    (hhx : 0 < hx) (hGx : 0 < Gx) (hSx : 0 < Sx) (hkx : 0 < kx) (hAx : 0 < Ax) (hOm : 0 < Om)
    (hne : 1 + Lams * fs ≠ 0) (hne1 : ts ≠ 0) (eLams : Lams = kx * Ax / Sx)
    (eR0s : R0s = Om * kx * Gx / Sx) (efs : fs = 1 - Lx ^ 2 / (Lx + sx) ^ 2)
    (ets : ts = hx / R0s * (1 + Lams * fs)) (ews : ws = Lams * fs / (1 + Lams * fs)) :
    kx * deriv (fun kx ↦ hx / (Om * kx * Gx / Sx) * (1 + kx * Ax / Sx * (1 - Lx ^ 2 / (Lx + sx) ^ 2))) kx / ts = -(1 - ws) := by
  subst ews ets efs eR0s eLams
  have hder : HasDerivAt (fun kx ↦ hx / (Om * kx * Gx / Sx) * (1 + kx * Ax / Sx * (1 - Lx ^ 2 / (Lx + sx) ^ 2))) _ kx :=
    ((hasDerivAt_const _ hx).fun_div ((((hasDerivAt_id' _).const_mul Om).mul_const Gx).div_const Sx) (by positivity)).fun_mul (((((hasDerivAt_id' _).mul_const Ax).div_const Sx).mul_const (1 - Lx ^ 2 / (Lx + sx) ^ 2)).const_add 1)
  rw [hder.deriv]
  grind

/-- The logarithmic slope of the etch time with respect to the patterned area, (Ax/ts)·∂ts/∂Ax, equals the loading share ws. -/
theorem etch_time_log_slope_in_area_eq_loading_share (Lx sx hx Gx Sx kx Ax Om Lams R0s fs ts ws : ℝ) (hLx : 0 < Lx) (hsx : 0 < sx)
    (hhx : 0 < hx) (hGx : 0 < Gx) (hSx : 0 < Sx) (hkx : 0 < kx) (hAx : 0 < Ax) (hOm : 0 < Om)
    (hne : 1 + Lams * fs ≠ 0) (hne1 : ts ≠ 0) (eLams : Lams = kx * Ax / Sx)
    (eR0s : R0s = Om * kx * Gx / Sx) (efs : fs = 1 - Lx ^ 2 / (Lx + sx) ^ 2)
    (ets : ts = hx / R0s * (1 + Lams * fs)) (ews : ws = Lams * fs / (1 + Lams * fs)) :
    Ax * deriv (fun Ax ↦ hx / (Om * kx * Gx / Sx) * (1 + kx * Ax / Sx * (1 - Lx ^ 2 / (Lx + sx) ^ 2))) Ax / ts = ws := by
  subst ews ets efs eR0s eLams
  have hder : HasDerivAt (fun Ax ↦ hx / (Om * kx * Gx / Sx) * (1 + kx * Ax / Sx * (1 - Lx ^ 2 / (Lx + sx) ^ 2))) _ Ax :=
    (((((hasDerivAt_id' _).const_mul kx).div_const Sx).mul_const (1 - Lx ^ 2 / (Lx + sx) ^ 2)).const_add 1).const_mul (hx / (Om * kx * Gx / Sx))
  rw [hder.deriv]
  field_simp

/-- At fixed die side, the logarithmic slope of the etch time with respect to the street width, (sx/ts)·∂ts/∂sx, equals ws·etas. -/
theorem etch_time_log_slope_in_street_width_eq_loading_share_mul_eta (Lx sx hx Gx Sx kx Ax Om etas Lams R0s fs ts ws : ℝ) (hLx : 0 < Lx) (hsx : 0 < sx)
    (hhx : 0 < hx) (hGx : 0 < Gx) (hSx : 0 < Sx) (hkx : 0 < kx) (hAx : 0 < Ax) (hOm : 0 < Om)
    (hne : 1 + Lams * fs ≠ 0) (hne1 : ts ≠ 0)
    (eetas : etas = 2 / ((1 + sx / Lx) * (2 + sx / Lx))) (eLams : Lams = kx * Ax / Sx)
    (eR0s : R0s = Om * kx * Gx / Sx) (efs : fs = 1 - Lx ^ 2 / (Lx + sx) ^ 2)
    (ets : ts = hx / R0s * (1 + Lams * fs)) (ews : ws = Lams * fs / (1 + Lams * fs)) :
    sx * deriv (fun sx ↦ hx / (Om * kx * Gx / Sx) * (1 + kx * Ax / Sx * (1 - Lx ^ 2 / (Lx + sx) ^ 2))) sx / ts = ws * etas := by
  subst ews ets efs eR0s eLams eetas
  have hder : HasDerivAt (fun sx ↦ hx / (Om * kx * Gx / Sx) * (1 + kx * Ax / Sx * (1 - Lx ^ 2 / (Lx + sx) ^ 2))) _ sx :=
    (((((hasDerivAt_const _ (Lx ^ 2)).fun_div (((hasDerivAt_id' _).const_add Lx).fun_pow 2) (by positivity)).const_sub 1).const_mul (kx * Ax / Sx)).const_add 1).const_mul (hx / (Om * kx * Gx / Sx))
  rw [hder.deriv]
  field_simp
  ring

end EtchTimeAndStreetLoadingIn
